import Mathlib

/-!
# Sensitivities of the X-ray reflectivity of a film on a substrate

X-rays are reflected by a film on a substrate, described in the Born approximation with real scattering length densities and Gaussian roughness. The momentum transfer normal to the film is q, the film thickness is dd, and the roughnesses of the surface and of the buried interface are tt and ss. The contrast kap is 1 − ρ_s/ρ_f, with ρ_s and ρ_f the scattering length densities of substrate and film. The interface amplitudes, relative to ρ_f, have the magnitudes Aq = exp(−q²tt²/2) at the surface and Bq = kap·exp(−q²ss²/2) at the buried interface. The reflected intensity is proportional to Yq/q⁴, with Yq = Aq² + Bq² − 2·Aq·Bq·cos(q·dd), taken to be nonzero. The abbreviations uq = 2·Bq·(Bq − Aq·cos(q·dd))/Yq and wq = 2·q·Aq·Bq·sin(q·dd)/Yq serve to express derivatives of ln Yq.
-/

open Real

namespace SensitivitiesOfTheXRayReflectivity

/-- The derivative of ln Yq with respect to the contrast kap, at fixed q, thickness and roughnesses, is uq/kap. -/
theorem deriv_log_reflectivity_wrt_contrast (q kap dd tt ss Aq Bq Yq uq : ℝ) (hq : 0 < q) (hkap : 0 < kap) (hdd : 0 < dd)
    (htt : 0 < tt) (hss : 0 < ss) (hne : Yq ≠ 0) (eAq : Aq = exp ((-q ^ 2) * tt ^ 2 / 2))
    (eBq : Bq = kap * exp ((-q ^ 2) * ss ^ 2 / 2))
    (eYq : Yq = Aq ^ 2 + Bq ^ 2 - 2 * Aq * Bq * cos (q * dd))
    (euq : uq = 2 * Bq * (Bq - Aq * cos (q * dd)) / Yq) :
    deriv (fun kap ↦ log ((exp ((-q ^ 2) * tt ^ 2 / 2)) ^ 2 + (kap * exp ((-q ^ 2) * ss ^ 2 / 2)) ^ 2 - 2 * exp ((-q ^ 2) * tt ^ 2 / 2) * (kap * exp ((-q ^ 2) * ss ^ 2 / 2)) * cos (q * dd))) kap = uq / kap := by
  subst euq eYq eBq eAq
  have hder : HasDerivAt (fun kap ↦ log ((exp ((-q ^ 2) * tt ^ 2 / 2)) ^ 2 + (kap * exp ((-q ^ 2) * ss ^ 2 / 2)) ^ 2 - 2 * exp ((-q ^ 2) * tt ^ 2 / 2) * (kap * exp ((-q ^ 2) * ss ^ 2 / 2)) * cos (q * dd))) _ kap :=
    (((((hasDerivAt_id' _).mul_const (exp ((-q ^ 2) * ss ^ 2 / 2))).fun_pow 2).const_add ((exp ((-q ^ 2) * tt ^ 2 / 2)) ^ 2)).fun_sub ((((hasDerivAt_id' _).mul_const (exp ((-q ^ 2) * ss ^ 2 / 2))).const_mul (2 * exp ((-q ^ 2) * tt ^ 2 / 2))).mul_const (cos (q * dd)))).log (by positivity)
  rw [hder.deriv]
  field_simp
  ring

/-- The derivative of ln Yq with respect to the film thickness dd, at fixed q, contrast and roughnesses, is wq. -/
theorem deriv_log_reflectivity_wrt_thickness (q kap dd tt ss Aq Bq Yq wq : ℝ) (hq : 0 < q) (hkap : 0 < kap) (hdd : 0 < dd)
    (htt : 0 < tt) (hss : 0 < ss) (hne : Yq ≠ 0) (eAq : Aq = exp ((-q ^ 2) * tt ^ 2 / 2))
    (eBq : Bq = kap * exp ((-q ^ 2) * ss ^ 2 / 2))
    (eYq : Yq = Aq ^ 2 + Bq ^ 2 - 2 * Aq * Bq * cos (q * dd))
    (ewq : wq = 2 * q * Aq * Bq * sin (q * dd) / Yq) :
    deriv (fun dd ↦ log ((exp ((-q ^ 2) * tt ^ 2 / 2)) ^ 2 + (kap * exp ((-q ^ 2) * ss ^ 2 / 2)) ^ 2 - 2 * exp ((-q ^ 2) * tt ^ 2 / 2) * (kap * exp ((-q ^ 2) * ss ^ 2 / 2)) * cos (q * dd))) dd = wq := by
  subst ewq eYq eBq eAq
  have hder : HasDerivAt (fun dd ↦ log ((exp ((-q ^ 2) * tt ^ 2 / 2)) ^ 2 + (kap * exp ((-q ^ 2) * ss ^ 2 / 2)) ^ 2 - 2 * exp ((-q ^ 2) * tt ^ 2 / 2) * (kap * exp ((-q ^ 2) * ss ^ 2 / 2)) * cos (q * dd))) _ dd :=
    ((((hasDerivAt_id' _).const_mul q).cos.const_mul (2 * exp ((-q ^ 2) * tt ^ 2 / 2) * (kap * exp ((-q ^ 2) * ss ^ 2 / 2)))).const_sub ((exp ((-q ^ 2) * tt ^ 2 / 2)) ^ 2 + (kap * exp ((-q ^ 2) * ss ^ 2 / 2)) ^ 2)).log (by positivity)
  rw [hder.deriv]
  ring

end SensitivitiesOfTheXRayReflectivity
